import Mathlib

/-!
# Two steps toward the ternary eutectic of tin with two dilute solutes

Liquid tin contains two solutes, A and B, each forming a solid compound with tin. At fixed pressure the liquid is an ideal dilute solution with Gibbs energy G = Σ Nᵢ(μᵢ° + RT ln xᵢ), where μᵢ° are standard potentials, R is the gas constant and T the temperature. N0, N1 and N2 are the amounts of tin, A and B in the liquid, and xᵢ = Nᵢ/(N0 + N1 + N2) are the mole fractions.

Cooling below tin's melting point Tₘ is measured by u = (L/R)(1/T − 1/Tₘ), with L tin's molar enthalpy of melting. y0 and y1 are the positive values of u at the binary eutectics of tin with the compounds of A and B, respectively. The first theorem is a step toward the chemical potentials; the second is an algebraic step in bounding u at the ternary eutectic by y0 + y1.
-/

open Real

namespace TwoStepsTowardTheTernaryEutectic

/-- For positive amounts, the derivative of the ideal mixing sum Σ Nᵢ ln xᵢ with respect to the amount N1 of solute A, at fixed N0 and N2, is the logarithm of the mole fraction of A. -/
theorem deriv_ideal_mixing_sum_eq_log_mole_fraction (N0 N1 N2 : ℝ) (hN0 : 0 < N0) (hN1 : 0 < N1) (hN2 : 0 < N2) :
    deriv (fun N1 ↦ N0 * log (N0 / (N0 + N1 + N2)) + N1 * log (N1 / (N0 + N1 + N2)) + N2 * log (N2 / (N0 + N1 + N2))) N1 = log (N1 / (N0 + N1 + N2)) := by
  have hder : HasDerivAt (fun N1 ↦ N0 * log (N0 / (N0 + N1 + N2)) + N1 * log (N1 / (N0 + N1 + N2)) + N2 * log (N2 / (N0 + N1 + N2))) _ N1 :=
    (((((hasDerivAt_const _ N0).fun_div (((hasDerivAt_id' _).const_add N0).add_const N2) (by positivity)).log (by positivity)).const_mul N0).fun_add ((hasDerivAt_id' _).fun_mul (((hasDerivAt_id' _).fun_div (((hasDerivAt_id' _).const_add N0).add_const N2) (by positivity)).log (by positivity)))).fun_add ((((hasDerivAt_const _ N2).fun_div (((hasDerivAt_id' _).const_add N0).add_const N2) (by positivity)).log (by positivity)).const_mul N2)
  rw [hder.deriv]
  field_simp
  ring

/-- For positive dimensionless undercoolings y0 and y1, the value of exp(u) − 1 at u = y0 + y1, minus its values at y0 and at y1, equals the product (exp(y0) − 1)(exp(y1) − 1). -/
theorem exp_sub_one_excess_over_additivity_eq_product (y0 y1 : ℝ) (hy0 : 0 < y0) (hy1 : 0 < y1) :
    exp (y0 + y1) - 1 - (exp y0 - 1) - (exp y1 - 1) = (exp y0 - 1) * (exp y1 - 1) := by
  simp only [Real.exp_add, Real.exp_sub, Real.exp_neg]
  field_simp
  ring

end TwoStepsTowardTheTernaryEutectic
